import Mathlib

/-!
# Interstitial excess under growing oxides on (111) and (100) silicon

Two silicon wafers, with (100) and (111) surfaces, are oxidised under the same conditions. The oxide thickness x follows x² + A·x = B·t from x = 0 at time t = 0; xt is the thickness at time t and v its time derivative there. B is equal for both wafers, while A is A1 on (100) and A3 on (111).

Growth injects silicon interstitials in proportion to its rate. The interface removes them with flux k·E, where E is their concentration minus its equilibrium value, and k is k1 on (100) and k3 on (111). Injection and removal balance. With r = k1/k3, the ratio of excesses E, (111) over (100), at equal x is then r·(A1 + 2x)/(A3 + 2x), where (A1 + 2x)/(A3 + 2x) is the ratio of growth rates. An additional flux s·E into the bulk has the same s for both wafers.
-/

open Real

namespace InterstitialExcessUnderGrowingOxidesOn

/-- The oxide thickness (√(A² + 4Bt) − A)/2 has the time derivative B/(A + 2xt) at time t > 0. -/
theorem growth_rate_from_thickness_over_time (t A B v xt : ℝ) (ht : 0 < t) (hA : 0 < A) (hB : 0 < B) (hne : A + 2 * xt ≠ 0)
    (ev : v = deriv (fun t ↦ (√(A ^ 2 + 4 * B * t) - A) / 2) t)
    (ext : xt = (√(A ^ 2 + 4 * B * t) - A) / 2) :
    v = B / (A + 2 * xt) := by
  subst ext ev
  have hder : HasDerivAt (fun t ↦ (√(A ^ 2 + 4 * B * t) - A) / 2) _ t :=
    (((((hasDerivAt_id' _).const_mul (4 * B)).const_add (A ^ 2)).sqrt (by positivity)).sub_const A).div_const 2
  rw [hder.deriv]
  ring

/-- The derivative of the growth-rate ratio (A1 + 2x)/(A3 + 2x) with respect to the common thickness x is −2(A1 − A3)/(A3 + 2x)². -/
theorem deriv_growth_rate_ratio_wrt_thickness (x A1 A3 : ℝ) (hx : 0 < x) (hA1 : 0 < A1) (hA3 : 0 < A3) :
    deriv (fun x ↦ (A1 + 2 * x) / (A3 + 2 * x)) x = (-2) * (A1 - A3) / (A3 + 2 * x) ^ 2 := by
  have hder : HasDerivAt (fun x ↦ (A1 + 2 * x) / (A3 + 2 * x)) _ x :=
    (((hasDerivAt_id' _).const_mul 2).const_add A1).fun_div (((hasDerivAt_id' _).const_mul 2).const_add A3) (by positivity)
  rw [hder.deriv]
  ring

/-- The expression for the ratio of excesses equals one at x = (r·A1 − A3)/(2(1 − r)), provided that r ≠ 1 and A3 + 2x is not zero there. -/
theorem excess_ratio_eq_one_at_crossing (A1 A3 r : ℝ) (hA1 : 0 < A1) (hA3 : 0 < A3) (hr : 0 < r)
    (hne : A3 + 2 * ((r * A1 - A3) / (2 * (1 - r))) ≠ 0) (hne1 : 2 * (1 - r) ≠ 0) :
    r * (A1 + 2 * ((r * A1 - A3) / (2 * (1 - r)))) / (A3 + 2 * ((r * A1 - A3) / (2 * (1 - r)))) = 1 := by
  grind

/-- Adding the bulk coefficient s to both surface loss coefficients changes the loss ratio k1/k3 by s(k3 − k1)/(k3(k3 + s)). -/
theorem loss_ratio_shift_by_bulk_sink (k1 k3 s : ℝ) (hk1 : 0 < k1) (hk3 : 0 < k3) (hs : 0 < s) :
    (k1 + s) / (k3 + s) - k1 / k3 = s * (k3 - k1) / (k3 * (k3 + s)) := by
  field_simp
  ring

end InterstitialExcessUnderGrowingOxidesOn
